import Mathlib

/-!
# Membrane pressed onto a flat floor: contact edge and force balance

A round membrane of radius a, clamped at its edge, is pushed by a uniform pressure difference p onto a flat, rigid floor, which it touches in a central disc of radius b. The tension T, a force per length, is uniform and constant. Slopes are small, bending stiffness is neglected, and the floor is frictionless and non-adhesive. It pushes back on the touching disc with the pressure p.

At distance r from the centre, the free ring between b and a has the deflection w(r) = p(a² − r² − 2b² ln(a/r))/(4T), counted positive towards the floor and zero at the clamped edge. This profile is taken as given. In the theorems it appears written out, log is the natural logarithm, and deriv is the derivative with respect to r.
-/

open Real

namespace MembranePressedOntoAFlatFloor

/-- The deflection profile of the free ring has zero slope at the contact edge r = b, so it meets the flat floor tangentially. -/
theorem free_ring_slope_zero_at_contact_edge (a b p T : ℝ) (ha : 0 < a) (hb : 0 < b) (hp : 0 < p) (hT : 0 < T) :
    deriv (fun r ↦ p * (a ^ 2 - r ^ 2 - 2 * b ^ 2 * log (a / r)) / (4 * T)) b = 0 := by
  have hder : HasDerivAt (fun r ↦ p * (a ^ 2 - r ^ 2 - 2 * b ^ 2 * log (a / r)) / (4 * T)) _ b :=
    (((((hasDerivAt_id' _).fun_pow 2).const_sub (a ^ 2)).fun_sub ((((hasDerivAt_const _ a).fun_div (hasDerivAt_id' _) (by positivity)).log (by positivity)).const_mul (2 * b ^ 2))).const_mul p).div_const (4 * T)
  rw [hder.deriv]
  field_simp
  ring

/-- The floor's force πb²p and the transverse holding force of the clamped edge, −2πaT w′(a), add up to the pressure force πa²p on the whole membrane. -/
theorem floor_and_clamp_forces_balance_pressure (a b p T : ℝ) (ha : 0 < a) (hb : 0 < b) (hp : 0 < p) (hT : 0 < T) :
    π * b ^ 2 * p - 2 * π * a * T * deriv (fun r ↦ p * (a ^ 2 - r ^ 2 - 2 * b ^ 2 * log (a / r)) / (4 * T)) a = π * a ^ 2 * p := by
  have hder : HasDerivAt (fun r ↦ p * (a ^ 2 - r ^ 2 - 2 * b ^ 2 * log (a / r)) / (4 * T)) _ a :=
    (((((hasDerivAt_id' _).fun_pow 2).const_sub (a ^ 2)).fun_sub ((((hasDerivAt_const _ a).fun_div (hasDerivAt_id' _) (by positivity)).log (by positivity)).const_mul (2 * b ^ 2))).const_mul p).div_const (4 * T)
  rw [hder.deriv]
  field_simp
  ring

end MembranePressedOntoAFlatFloor
